import Mathlib

/-!
# Stepwise bond enthalpies of ClF₃ and the equilibrium fraction of ClF₂

ClF₃ loses its fluorine atoms one at a time. All species are ideal gases at temperature T. The molar standard formation enthalpies of ClF₃, ClF₂, ClF, Cl and F are h3, h2, h1, ha and hf. The stepwise bond enthalpies are D₁ = h2 + hf − h3, D₂ = h1 + hf − h2 and D₃ = ha + hf − h1.

The model assumes equilibrium at an imposed atomic-fluorine pressure p_F, with constant bond enthalpies and a common, constant standard entropy s per step. With gas constant R and standard pressure p°, define z by ln z = s/R + ln(p°/p_F) − (D₁ + D₂)/(2RT). Further, ea = exp(−u) with u = (D₁ − D₂)/(2RT), and ep = exp(−v) with v = (2D₃ − D₁ − D₂)/(2RT). Mass action makes the populations of ClF₃, ClF₂, ClF and Cl proportional to 1, ea·z, z² and ep·z³.
-/

open Real

namespace StepwiseBondEnthalpiesOfClfAnd

/-- The three stepwise bond enthalpies D₁ + D₂ + D₃ add up to the atomization enthalpy of ClF₃, ha + 3·hf − h3, in which the enthalpies of ClF₂ and ClF do not appear. -/
theorem stepwise_bond_enthalpies_sum_to_atomization_enthalpy (ha hf h1 h2 h3 : ℝ) :
    h2 + hf - h3 + (h1 + hf - h2) + (ha + hf - h1) = ha + 3 * hf - h3 := by
  ring

/-- Half the difference of the first two bond enthalpies, (D₁ − D₂)/2, equals the formation enthalpy of ClF₂ minus the mean of those of ClF₃ and ClF. -/
theorem half_difference_of_first_two_bond_enthalpies (hf h1 h2 h3 : ℝ) :
    (h2 + hf - h3 - (h1 + hf - h2)) / 2 = h2 - (h3 + h1) / 2 := by
  ring

/-- For positive z, ea and ep, the ClF₂ fraction of the four chlorine species, ea·z/(1 + ea·z + z² + ep·z³), equals 1/(1 + (1/z + z + ep·z²)/ea). -/
theorem clf2_fraction_in_reciprocal_form (z ea ep : ℝ) (hz : 0 < z) (hea : 0 < ea) (hep : 0 < ep) :
    ea * z / (1 + ea * z + z ^ 2 + ep * z ^ 3) = 1 / (1 + (1 / z + z + ep * z ^ 2) / ea) := by
  field_simp
  ring

end StepwiseBondEnthalpiesOfClfAnd
